import Mathlib

/-!
# Grading AlGaN for uniform polarisation charge: the effect of slope and bowing

A metal-polar AlₓGa₁₋ₓN layer of thickness d is graded from GaN (x = 0) at height z = 0 to the end composition x = X at z = d; u = z/d is the fractional height. Its polarisation along [000-1] is modelled as P(x) = P₀ + a·x + b·x², with slope a and bowing coefficient b. The theorems take a, b and X positive; reversed bowing is written −b. The bound charge density is ρ = dP/dz.

S = a·X + b·X² is the polarisation difference across the layer, and g = b·X/(a + b·X) is the bowing share, the fraction of S due to the quadratic term. The charge is uniform when the profile satisfies a·x + b·x² = S·u, and then ρ = S/d. For the straight grade x = X·u, instead, ρ·d = (a + 2·b·X·u)·X.
-/

open Real

namespace GradingAlganForUniformPolarisationCharge

/-- The polarisation change from GaN to the composition X/2 is the fraction 1/2 − g/4 of S. This is the fractional height at which the uniform-charge profile reaches half its end composition. -/
theorem fractional_height_at_half_composition (a b X S g : ℝ) (ha : 0 < a) (hb : 0 < b) (hX : 0 < X) (eS : S = a * X + b * X ^ 2)
    (eg : g = b * X / (a + b * X)) :
    (a * (X / 2) + b * (X / 2) ^ 2) / S = 1 / 2 - g / 4 := by
  subst eg eS
  field_simp
  ring

/-- Doubling the slope a, with b and X fixed, multiplies the polarisation difference across the layer by 2 − g. -/
theorem polarisation_difference_ratio_for_doubled_slope (a b X S g : ℝ) (ha : 0 < a) (hb : 0 < b) (hX : 0 < X) (eS : S = a * X + b * X ^ 2)
    (eg : g = b * X / (a + b * X)) :
    (2 * a * X + b * X ^ 2) / S = 2 - g := by
  subst eg eS
  field_simp
  ring

/-- Replacing b by −b, with a and X fixed, multiplies the polarisation difference across the layer by 1 − 2g. -/
theorem polarisation_difference_ratio_for_reversed_bowing (a b X S g : ℝ) (ha : 0 < a) (hb : 0 < b) (hX : 0 < X) (eS : S = a * X + b * X ^ 2)
    (eg : g = b * X / (a + b * X)) :
    (a * X + (-b) * X ^ 2) / S = 1 - 2 * g := by
  subst eg eS
  field_simp
  ring

/-- Replacing b by −b, with a and X fixed, turns the bowing share g into −g/(1 − 2g), provided the denominators are nonzero. -/
theorem bowing_share_for_reversed_bowing (a b X g : ℝ) (ha : 0 < a) (hb : 0 < b) (hX : 0 < X) (hne : a + (-b) * X ≠ 0)
    (hne1 : 1 - 2 * g ≠ 0) (eg : g = b * X / (a + b * X)) :
    (-b) * X / (a + (-b) * X) = (-g) / (1 - 2 * g) := by
  subst eg
  field_simp
  ring

/-- For a straight grade, the expression (a + 2bXu)·X for the bound charge density times the thickness equals S·(1 − g + 2gu) at fractional height u > 0. -/
theorem straight_grade_charge_in_terms_of_bowing_share (a b X u S g : ℝ) (ha : 0 < a) (hb : 0 < b) (hX : 0 < X) (hu : 0 < u)
    (eS : S = a * X + b * X ^ 2) (eg : g = b * X / (a + b * X)) :
    (a + 2 * b * X * u) * X = S * (1 - g + 2 * g * u) := by
  subst eg eS
  field_simp
  ring

end GradingAlganForUniformPolarisationCharge
